import Mathlib

/-!
# Cutoff delay and Miller factor of a HEMT with access resistances

A field-plated GaN high-electron-mobility transistor is modelled by a linear small-signal circuit with the external drain shorted to the source. The intrinsic elements are the transconductance gm, output conductance gd, gate–source capacitance Cgs and gate–drain capacitance Cgd, which includes the field plate. Rs and Rd are the source and drain access resistances. All six are positive. Ct = Cgs + Cgd is the total gate capacitance and Rt = Rs + Rd the total access resistance.

The delay tau = 1/(2π·f_T), where f_T is the current-gain cutoff frequency extrapolated from low frequency, is taken as given by the circuit analysis: tau = Ct·(1 + gd·Rt)/gm + Cgd·Rt. The Miller factor Msym = 1 + gm·Rt/(1 + gd·Rt) is the low-frequency ratio of the voltage across Cgd to that across Cgs.
-/

open Real

namespace CutoffDelayAndMillerFactorOf

/-- The delay tau equals (1 + gd·Rt)/gm times the effective capacitance Cgs + Msym·Cgd, in which the gate–drain capacitance is weighted by the Miller factor. -/
theorem delay_eq_miller_form (gm gd Cgs Cgd Rs Rd Rt Msym Ct tau : ℝ) (hgm : 0 < gm) (hgd : 0 < gd) (hCgs : 0 < Cgs)
    (hCgd : 0 < Cgd) (hRs : 0 < Rs) (hRd : 0 < Rd) (eRt : Rt = Rs + Rd)
    (eMsym : Msym = 1 + gm * Rt / (1 + gd * Rt)) (eCt : Ct = Cgs + Cgd)
    (etau : tau = Ct * (1 + gd * Rt) / gm + Cgd * Rt) :
    (1 + gd * Rt) / gm * (Cgs + Msym * Cgd) = tau := by
  subst etau eCt eMsym eRt
  field_simp
  ring

/-- With all other circuit elements held fixed, the derivative of the delay with respect to the gate–drain capacitance Cgd is (1 + gd·Rt)/gm times the Miller factor Msym. -/
theorem deriv_delay_wrt_gate_drain_capacitance (gm gd Cgs Cgd Rs Rd Rt Msym : ℝ) (hgm : 0 < gm) (hgd : 0 < gd) (hCgs : 0 < Cgs)
    (hCgd : 0 < Cgd) (hRs : 0 < Rs) (hRd : 0 < Rd) (eRt : Rt = Rs + Rd)
    (eMsym : Msym = 1 + gm * Rt / (1 + gd * Rt)) :
    deriv (fun Cgd ↦ (Cgs + Cgd) * (1 + gd * (Rs + Rd)) / gm + Cgd * (Rs + Rd)) Cgd = (1 + gd * Rt) / gm * Msym := by
  subst eMsym eRt
  have hder : HasDerivAt (fun Cgd ↦ (Cgs + Cgd) * (1 + gd * (Rs + Rd)) / gm + Cgd * (Rs + Rd)) _ Cgd :=
    ((((hasDerivAt_id' _).const_add Cgs).mul_const (1 + gd * (Rs + Rd))).div_const gm).fun_add ((hasDerivAt_id' _).mul_const (Rs + Rd))
  rw [hder.deriv]
  field_simp

end CutoffDelayAndMillerFactorOf
